import Mathlib

/-!
# The solubility minimum of an apolar solute in water

An apolar solute dissolves in water at fixed pressure, forming an ideal-dilute solution. At absolute temperature T its saturation mole fraction x obeys ln x = −ΔG/(Rg·T), where Rg is the gas constant and ΔG is the standard molar Gibbs energy of transfer into water. The transfer entropy is ΔS = −dΔG/dT and the transfer enthalpy is ΔH = ΔG+T·ΔS.

The coefficients a1, a2, a3 define an example form ΔG = a1+a2·T+a3·T³. For a constant positive heat capacity of transfer C = dΔH/dT, one has instead ΔG = C·[T−Th−T·ln(T/Ts)], where Th and Ts are the temperatures at which ΔH and ΔS vanish, respectively. Then ln(x/x(Th)) = (C/Rg)·f(T/Th), with f(τ) = ln τ+1/τ−1. The variable u is the relative distance from Th of the temperatures Th·(1−u) and Th·(1+u).
-/

open Real

namespace TheSolubilityMinimumOfAnApolar

/-- For ΔG = a1 + a2·T + a3·T³, the temperature derivative of ln x = −ΔG/(Rg·T) equals ΔH/(Rg·T²), where ΔH = ΔG − T·dΔG/dT. -/
theorem vant_hoff_equation_for_cubic_gibbs_energy (T Rg a1 a2 a3 : ℝ) (hT : 0 < T) (hRg : 0 < Rg) :
    deriv (fun T ↦ (-(a1 + a2 * T + a3 * T ^ 3)) / (Rg * T)) T = (a1 + a2 * T + a3 * T ^ 3 - T * deriv (fun T ↦ a1 + a2 * T + a3 * T ^ 3) T) / (Rg * T ^ 2) := by
  have hder1 : HasDerivAt (fun T ↦ (-(a1 + a2 * T + a3 * T ^ 3)) / (Rg * T)) _ T :=
    ((((hasDerivAt_id' _).const_mul a2).const_add a1).fun_add (((hasDerivAt_id' _).fun_pow 3).const_mul a3)).fun_neg.fun_div ((hasDerivAt_id' _).const_mul Rg) (by positivity)
  have hder2 : HasDerivAt (fun T ↦ a1 + a2 * T + a3 * T ^ 3) _ T :=
    (((hasDerivAt_id' _).const_mul a2).const_add a1).fun_add (((hasDerivAt_id' _).fun_pow 3).const_mul a3)
  rw [hder1.deriv, hder2.deriv]
  field_simp
  ring

/-- For a constant heat capacity of transfer C, the temperature derivative of ΔG/T equals −C·(T − Th)/T². -/
theorem deriv_gibbs_energy_over_temperature (T Th Ts C : ℝ) (hT : 0 < T) (hTh : 0 < Th) (hTs : 0 < Ts) (hC : 0 < C) :
    deriv (fun T ↦ C * (T - Th - T * log (T / Ts)) / T) T = (-C) * (T - Th) / T ^ 2 := by
  have hder : HasDerivAt (fun T ↦ C * (T - Th - T * log (T / Ts)) / T) _ T :=
    ((((hasDerivAt_id' _).sub_const Th).fun_sub ((hasDerivAt_id' _).fun_mul (((hasDerivAt_id' _).div_const Ts).log (by positivity)))).const_mul C).fun_div (hasDerivAt_id' _) (by positivity)
  rw [hder.deriv]
  field_simp
  ring

/-- For a constant heat capacity of transfer C, the temperature derivative of ΔG equals −C·ln(T/Ts). -/
theorem deriv_gibbs_energy (T Th Ts C : ℝ) (hT : 0 < T) (hTh : 0 < Th) (hTs : 0 < Ts) (hC : 0 < C) :
    deriv (fun T ↦ C * (T - Th - T * log (T / Ts))) T = (-C) * log (T / Ts) := by
  have hder : HasDerivAt (fun T ↦ C * (T - Th - T * log (T / Ts))) _ T :=
    (((hasDerivAt_id' _).sub_const Th).fun_sub ((hasDerivAt_id' _).fun_mul (((hasDerivAt_id' _).div_const Ts).log (by positivity)))).const_mul C
  rw [hder.deriv]
  field_simp
  ring

/-- At the temperature Ts, where the transfer entropy vanishes, the Gibbs energy of transfer equals C·(Ts − Th). -/
theorem gibbs_energy_at_zero_entropy_temperature (Th Ts C : ℝ) (hTh : 0 < Th) (hTs : 0 < Ts) (hC : 0 < C) :
    C * (Ts - Th - Ts * log (Ts / Ts)) = C * (Ts - Th) := by
  norm_num

/-- For positive u ≠ 1, the expression u/(1 − u)² − u/(1 + u)², which arises as the u-derivative of the cooling–heating difference f(1 − u) − f(1 + u), equals 4u²/(1 − u²)². -/
theorem cooling_heating_asymmetry_slope_identity (u : ℝ) (hu : 0 < u) (hne : (1 - u) ^ 2 ≠ 0) (hne1 : (1 - u ^ 2) ^ 2 ≠ 0) :
    u / (1 - u) ^ 2 - u / (1 + u) ^ 2 = 4 * u ^ 2 / (1 - u ^ 2) ^ 2 := by
  grind

end TheSolubilityMinimumOfAnApolar
